import Mathlib

/-!
# Pyrometer bias from viewing a narrow hot stripe

A pyrometer views a hot stripe on a silicon wafer, centred in its view. Across the stripe the absolute temperature falls parabolically from its peak T, by ΔT at distance w from the centre line. Emissivity is uniform and known. The reading follows from the mean radiance by Wien's law, with the signal profile taken as a complete Gaussian.

V is the full view width, p the temperature drop from centre to edge of the view divided by T, and L = λ/c₂, with wavelength λ and c₂ = hc/k_B. X is c₂/(λ · local temperature) in wien_deficit_relative_to_planck and the distance from the centre line divided by V/2 in exponent_split_into_gaussian_and_remainder. The signal relative to a view filled at T is K/V with K = w√(πLT²/ΔT) in reading_change_with_view_width, and K√L with K = (w/V)T√(π/ΔT) in reciprocal_shift_change_with_wavelength.
-/

open Real

namespace PyrometerBiasFromViewingANarrow

/-- One minus the ratio of Wien's radiance to Planck's radiance equals exp(−X). -/
theorem wien_deficit_relative_to_planck (X : ℝ) (hX : 0 < X) :
    1 - exp (-X) * (exp X - 1) = exp (-X) := by
  simp only [Real.exp_add, Real.exp_sub, Real.exp_neg]
  field_simp
  ring

/-- The reciprocal temperature at the edge of the view exceeds the reciprocal peak temperature by p divided by the edge temperature T(1 − p). -/
theorem reciprocal_temperature_difference_at_view_edge (T p : ℝ) (hT : 0 < T) (hp : 0 < p) (hne : T * (1 - p) ≠ 0) :
    1 / (T * (1 - p)) - 1 / T = p / (T * (1 - p)) := by
  grind

/-- The position-dependent factor X²/(1 − pX²) in the exponent of the signal is the sum of the Gaussian term X² and the remainder pX⁴/(1 − pX²). -/
theorem exponent_split_into_gaussian_and_remainder (X p : ℝ) (hX : 0 < X) (hp : 0 < p) (hne : 1 - p * X ^ 2 ≠ 0) :
    X ^ 2 / (1 - p * X ^ 2) = X ^ 2 + p * X ^ 4 / (1 - p * X ^ 2) := by
  grind

/-- The view width times the derivative of the apparent temperature with respect to the view width equals −λ/c₂ times the square of the apparent temperature. The peak temperature, the wavelength and K are held fixed. -/
theorem reading_change_with_view_width (T L K V : ℝ) (hT : 0 < T) (hL : 0 < L) (hK : 0 < K) (hV : 0 < V)
    (hne : 1 / T - L * log (K / V) ≠ 0) :
    V * deriv (fun V ↦ 1 / (1 / T - L * log (K / V))) V = (-L) * (1 / (1 / T - L * log (K / V))) ^ 2 := by
  have hder : HasDerivAt (fun V ↦ 1 / (1 / T - L * log (K / V))) _ V :=
    (hasDerivAt_const _ 1).fun_div (((((hasDerivAt_const _ K).fun_div (hasDerivAt_id' _) (by positivity)).log (by positivity)).const_mul L).const_sub (1 / T)) hne
  rw [hder.deriv]
  field_simp
  ring

/-- The reciprocal apparent temperature minus the reciprocal peak temperature is differentiated with respect to λ/c₂ at fixed K. The derivative is minus the sum of one half and the logarithm of the relative signal. -/
theorem reciprocal_shift_change_with_wavelength (L K : ℝ) (hL : 0 < L) (hK : 0 < K) :
    deriv (fun L ↦ (-L) * log (K * √L)) L = -(log (K * √L) + 1 / 2) := by
  have hder : HasDerivAt (fun L ↦ (-L) * log (K * √L)) _ L :=
    (hasDerivAt_id' _).fun_neg.fun_mul ((((hasDerivAt_id' _).sqrt (by positivity)).const_mul K).log (by positivity))
  rw [hder.deriv]
  field_simp
  rw [Real.sq_sqrt (by positivity)]
  ring

end PyrometerBiasFromViewingANarrow
